import Mathlib

/-!
# Vibrational mass of H₂: the separated-atom limit and Morse-level integrals

Nonadiabatic corrections make the vibrational mass of H₂ depend on the internuclear distance R (ħ = 1). Here mu is the nuclear reduced mass, mel the electron mass, and eta = mel/(2·mu). For separated atoms the correction to 1/(2·mu) is −mel/(4·mu²).

Rotationless levels are modelled on the whole R axis by the Morse potential Dd·(t²−2t), where t = exp(−be·(R−Rₑ)), with depth Dd, inverse range be and minimum at Rₑ. With λ = √(2·mu·Dd)/be (lamS, lm) and s = λ−vv−1/2 (sS, sv), the level with vibrational quantum number vv has binding energy E_b = be²s²/(2·mu) and normalised wave function u.

The moments tₚ = ∫tᵖu²dR are t₀ = 1, t₁ = t₂ = m1, t₃ = m3, t₄ = m4. With Kₚ = ∫tᵖ(du/dR)²dR, the symbols K0s, K1s, K2s mean K₀/be², K₁/be², K₂/be². The moment recurrence and the expression for Kₚ in moments, consequences of the Morse equation, are taken as given.
-/

open Real

namespace VibrationalMassOfHTheSeparated

/-- The mass obtained by adding the separated-atom correction −2·mu·eta/(4·mu²) to 1/(2·mu) equals the reduced mass of two hydrogen atoms, mu·(1 + eta), divided by 1 − eta². -/
theorem separated_atom_mass_eq_atomic_reduced_mass_div_one_sub_eta_sq (mu eta : ℝ) (hmu : 0 < mu) (heta : 0 < eta)
    (hne : 2 * (1 / (2 * mu) - 2 * mu * eta / (4 * mu ^ 2)) ≠ 0) (hne1 : 1 - eta ^ 2 ≠ 0) :
    1 / (2 * (1 / (2 * mu) - 2 * mu * eta / (4 * mu ^ 2))) = mu * (1 + eta) / (1 - eta ^ 2) := by
  grind

/-- For vv > 0, the derivative of the Morse binding energy E_b with respect to the well depth Dd, at fixed mu, be and vv, is s/λ. -/
theorem binding_energy_deriv_wrt_well_depth (mu be Dd vv lamS sS : ℝ) (hmu : 0 < mu) (hbe : 0 < be) (hDd : 0 < Dd) (hvv : 0 < vv)
    (elamS : lamS = √(2 * mu * Dd) / be) (esS : sS = lamS - vv - 1 / 2) :
    deriv (fun Dd ↦ be ^ 2 * (√(2 * mu * Dd) / be - vv - 1 / 2) ^ 2 / (2 * mu)) Dd = sS / lamS := by
  subst esS elamS
  have hder : HasDerivAt (fun Dd ↦ be ^ 2 * (√(2 * mu * Dd) / be - vv - 1 / 2) ^ 2 / (2 * mu)) _ Dd :=
    ((((((((hasDerivAt_id' _).const_mul (2 * mu)).sqrt (by positivity)).div_const be).sub_const vv).sub_const (1 / 2)).fun_pow 2).const_mul (be ^ 2)).div_const (2 * mu)
  rw [hder.deriv]
  grind

/-- The values t₁ = t₂ = s/λ and t₃ = (s/λ)(12λ² − 4s² + 1)/(8λ²) satisfy the moment recurrence for p = 1, namely 8λ²t₃ = 12λ²t₂ + (1 − 4s²)t₁. -/
theorem third_moment_satisfies_recurrence (sv lm m1 m3 : ℝ) (hsv : 0 < sv) (hlm : 0 < lm) (em1 : m1 = sv / lm)
    (em3 : m3 = m1 * (12 * lm ^ 2 - 4 * sv ^ 2 + 1) / (8 * lm ^ 2)) :
    8 * lm ^ 2 * m3 = 12 * lm ^ 2 * m1 + (1 - 4 * sv ^ 2) * m1 := by
  subst em3 em1
  field_simp
  ring

/-- With t₂ = s/λ and t₃ = (s/λ)(12λ² − 4s² + 1)/(8λ²), the value t₄ = (s/λ)(20λ² − 12s² + 7)/(8λ²) satisfies the moment recurrence for p = 2, namely 12λ²t₄ = 20λ²t₃ + 2(4 − 4s²)t₂. -/
theorem fourth_moment_satisfies_recurrence (sv lm m1 m3 m4 : ℝ) (hsv : 0 < sv) (hlm : 0 < lm) (em1 : m1 = sv / lm)
    (em3 : m3 = m1 * (12 * lm ^ 2 - 4 * sv ^ 2 + 1) / (8 * lm ^ 2))
    (em4 : m4 = m1 * (20 * lm ^ 2 - 12 * sv ^ 2 + 7) / (8 * lm ^ 2)) :
    12 * lm ^ 2 * m4 = 20 * lm ^ 2 * m3 + 2 * (4 - 4 * sv ^ 2) * m1 := by
  subst em4 em3 em1
  field_simp
  ring

/-- For vv > 0, the first-order change of the Morse binding energy under a constant increase mel/2 of the reduced mass, (mel/2)·∂E_b/∂mu at fixed Dd, be and vv, equals mel·be²·s(λ − s)/(4·mu²). -/
theorem first_order_binding_shift_for_constant_mass_increment (mel mu be Dd vv lamS sS : ℝ) (hmel : 0 < mel) (hmu : 0 < mu) (hbe : 0 < be)
    (hDd : 0 < Dd) (hvv : 0 < vv) (elamS : lamS = √(2 * mu * Dd) / be)
    (esS : sS = lamS - vv - 1 / 2) :
    mel / 2 * deriv (fun mu ↦ be ^ 2 * (√(2 * mu * Dd) / be - vv - 1 / 2) ^ 2 / (2 * mu)) mu = mel / (4 * mu ^ 2) * be ^ 2 * sS * (lamS - sS) := by
  subst esS elamS
  have hder : HasDerivAt (fun mu ↦ be ^ 2 * (√(2 * mu * Dd) / be - vv - 1 / 2) ^ 2 / (2 * mu)) _ mu :=
    (((((((((hasDerivAt_id' _).const_mul 2).mul_const Dd).sqrt (by positivity)).div_const be).sub_const vv).sub_const (1 / 2)).fun_pow 2).const_mul (be ^ 2)).fun_div ((hasDerivAt_id' _).const_mul 2) (by positivity)
  rw [hder.deriv]
  grind

end VibrationalMassOfHTheSeparated
